# The third-order energy is an upper bound on the linearized CCD energy when the doubles matrix is positive definite

When a linearized coupled-cluster doubles (CCD) solver has converged, its energy can be tested against the third-order energy, which the first two perturbative amplitude corrections already supply. If the doubles matrix is positive definite and its zeroth-order part is symmetric and invertible, a converged energy clearly above the third-order value shows that at least one of the two energies has been computed incorrectly.

```lean
import Mathlib

open Matrix

namespace LinearizedCCDOddOrderBound

noncomputable section

variable {n : Type*} [Fintype n] [DecidableEq n]

/-- The linearized CCD energy `-vᵀ A⁻¹ v` for an invertible doubles matrix `A` and
coupling `v` to the reference. -/
def lccdEnergy (A : Matrix n n ℝ) (v : n → ℝ) : ℝ := -(v ⬝ᵥ A⁻¹ *ᵥ v)

/-- The doubles amplitudes obtained by solving `(D + W) t = -v` order by order in `W`, for
invertible `D`; index `k` counts the powers of `W`. -/
def amplitude (D W : Matrix n n ℝ) (v : n → ℝ) : ℕ → n → ℝ
  | 0 => -(D⁻¹ *ᵥ v)
  | k + 1 => -(D⁻¹ *ᵥ (W *ᵥ amplitude D W v k))

/-- The perturbation energy from the first `N` amplitude corrections, that is, the sum of all
contributions through order `N + 1`, for invertible `D`. -/
def seriesEnergy (D W : Matrix n n ℝ) (v : n → ℝ) (N : ℕ) : ℝ :=
  v ⬝ᵥ ∑ k ∈ Finset.range N, amplitude D W v k

/-- For invertible `D`, each amplitude correction is driven by `W` acting on the previous one. -/
theorem amplitude_step {D : Matrix n n ℝ} (W : Matrix n n ℝ) (v : n → ℝ)
    (hD : IsUnit D.det) (k : ℕ) :
    D *ᵥ amplitude D W v (k + 1) = -(W *ᵥ amplitude D W v k) := by
  change D *ᵥ (-(D⁻¹ *ᵥ (W *ᵥ amplitude D W v k))) = _
  generalize W *ᵥ amplitude D W v k = x
  rw [mulVec_neg, mulVec_mulVec, mul_nonsing_inv _ hD, one_mulVec]

/-- For invertible `D`, the amplitudes summed over the first `N` corrections leave the residual
`-D t_N` in the linearized CCD equations. -/
theorem residual {D : Matrix n n ℝ} (W : Matrix n n ℝ) (v : n → ℝ)
    (hD : IsUnit D.det) (N : ℕ) :
    (D + W) *ᵥ (∑ k ∈ Finset.range N, amplitude D W v k) + v
      = -(D *ᵥ amplitude D W v N) := by
  induction N with
  | zero =>
    simp [amplitude, mulVec_neg, mulVec_mulVec, mul_nonsing_inv _ hD]
  | succ N ih =>
    have e := add_mulVec D W (amplitude D W v N)
    rw [Finset.sum_range_succ, mulVec_add, amplitude_step W v hD N, neg_neg]
    linear_combination ih + e

omit [DecidableEq n] in
/-- A symmetric matrix can be moved from one side of a scalar product to the other. -/
theorem symm_dot {M : Matrix n n ℝ} (hM : M.IsSymm) (x z : n → ℝ) :
    (M *ᵥ x) ⬝ᵥ z = x ⬝ᵥ M *ᵥ z := by
  rw [dotProduct_mulVec, ← mulVec_transpose, hM.eq]

/-- For symmetric `D` and `W` with `D + W` invertible, `D` and `W` can be exchanged across the
linearized CCD resolvent `(D + W)⁻¹`. -/
theorem exchange {D W : Matrix n n ℝ} (hD : D.IsSymm) (hW : W.IsSymm)
    (hA : IsUnit (D + W).det) (x y : n → ℝ) :
    (D *ᵥ x) ⬝ᵥ (D + W)⁻¹ *ᵥ (W *ᵥ y) = (W *ᵥ x) ⬝ᵥ (D + W)⁻¹ *ᵥ (D *ᵥ y) := by
  have key : D * (D + W)⁻¹ * W = W * (D + W)⁻¹ * D := by
    have h1 : D * (D + W)⁻¹ * (D + W) = D := by
      rw [Matrix.mul_assoc, nonsing_inv_mul _ hA, Matrix.mul_one]
    have h2 : (D + W) * (D + W)⁻¹ * D = D := by
      rw [mul_nonsing_inv _ hA, Matrix.one_mul]
    generalize (D + W)⁻¹ = B at h1 h2 ⊢
    linear_combination (norm := noncomm_ring) h1 - h2
  rw [symm_dot hD, symm_dot hW]
  simp only [mulVec_mulVec, ← Matrix.mul_assoc]
  rw [key]

/-- For symmetric `D` and `W` with `D` and `D + W` invertible, the energy through order `2m + 1`
differs from the linearized CCD energy by a quadratic form in the amplitude correction `t_m`. -/
theorem odd_order_error {D W : Matrix n n ℝ} (v : n → ℝ) (hD : D.IsSymm) (hW : W.IsSymm)
    (hDu : IsUnit D.det) (hA : IsUnit (D + W).det) (m : ℕ) :
    seriesEnergy D W v (2 * m) - lccdEnergy (D + W) v
      = (D *ᵥ amplitude D W v m) ⬝ᵥ (D + W)⁻¹ *ᵥ (D *ᵥ amplitude D W v m) := by
  -- orders can be shifted from the right factor to the left factor
  have shift : ∀ j k : ℕ,
      (D *ᵥ amplitude D W v 0) ⬝ᵥ (D + W)⁻¹ *ᵥ (D *ᵥ amplitude D W v (j + k))
        = (D *ᵥ amplitude D W v j) ⬝ᵥ (D + W)⁻¹ *ᵥ (D *ᵥ amplitude D W v k) := by
    intro j
    induction j with
    | zero => intro k; rw [zero_add]
    | succ j ih =>
      intro k
      rw [show j + 1 + k = j + (k + 1) by omega, ih (k + 1), amplitude_step W v hDu k,
        amplitude_step W v hDu j, mulVec_neg, dotProduct_neg, neg_dotProduct,
        exchange hD hW hA]
  have h0 : D *ᵥ amplitude D W v 0 = -v := by
    change D *ᵥ (-(D⁻¹ *ᵥ v)) = -v
    rw [mulVec_neg, mulVec_mulVec, mul_nonsing_inv _ hDu, one_mulVec]
  -- apply the resolvent to the residual equation
  have hr := congrArg (fun x => v ⬝ᵥ (D + W)⁻¹ *ᵥ x) (residual W v hDu (2 * m))
  simp only [mulVec_add, mulVec_neg, dotProduct_add, dotProduct_neg] at hr
  rw [mulVec_mulVec, nonsing_inv_mul _ hA, one_mulVec] at hr
  have hs := shift m m
  rw [h0, neg_dotProduct, ← two_mul] at hs
  rw [← hs, seriesEnergy, lccdEnergy]
  linarith

/-- For symmetric invertible `D` and positive definite `D + W`, the linearized CCD energy never
exceeds the perturbation energy through any odd order `2m + 1`, with equality exactly when the
amplitude correction `t_m` vanishes. -/
theorem lccd_le_odd_order {D W : Matrix n n ℝ} (v : n → ℝ) (hD : D.IsSymm)
    (hDu : IsUnit D.det) (hA : (D + W).PosDef) (m : ℕ) :
    lccdEnergy (D + W) v ≤ seriesEnergy D W v (2 * m) ∧
      (lccdEnergy (D + W) v = seriesEnergy D W v (2 * m) ↔ amplitude D W v m = 0) := by
  have hW : W.IsSymm := by
    have h : (D + W)ᵀ = D + W := by
      rw [← conjTranspose_eq_transpose_of_trivial]
      exact hA.isHermitian.eq
    rw [transpose_add, hD.eq] at h
    exact add_left_cancel h
  have err := odd_order_error v hD hW hDu hA.det_pos.ne'.isUnit m
  have pos : ∀ x : n → ℝ, x ≠ 0 → 0 < x ⬝ᵥ (D + W)⁻¹ *ᵥ x := by
    intro x hx
    have h := hA.inv.dotProduct_mulVec_pos hx
    simp only [star_trivial] at h
    exact h
  by_cases ht : amplitude D W v m = 0
  · rw [ht, mulVec_zero, zero_dotProduct] at err
    exact ⟨by linarith, fun _ => ht, fun _ => by linarith⟩
  · have hx : D *ᵥ amplitude D W v m ≠ 0 := by
      intro h
      apply ht
      have h' := congrArg (fun x => D⁻¹ *ᵥ x) h
      simpa only [mulVec_mulVec, nonsing_inv_mul _ hDu, one_mulVec, mulVec_zero] using h'
    have hp := pos _ hx
    exact ⟨by linarith, fun h => by linarith, fun h => absurd h ht⟩

/-- For symmetric invertible `D` and positive definite `D + W`, the linearized CCD energy never
exceeds the third-order energy, with equality exactly when `W D⁻¹ v = 0`. -/
theorem lccd_le_third_order {D W : Matrix n n ℝ} (v : n → ℝ) (hD : D.IsSymm)
    (hDu : IsUnit D.det) (hA : (D + W).PosDef) :
    lccdEnergy (D + W) v ≤ -(v ⬝ᵥ D⁻¹ *ᵥ v) + v ⬝ᵥ D⁻¹ *ᵥ (W *ᵥ (D⁻¹ *ᵥ v)) ∧
      (lccdEnergy (D + W) v = -(v ⬝ᵥ D⁻¹ *ᵥ v) + v ⬝ᵥ D⁻¹ *ᵥ (W *ᵥ (D⁻¹ *ᵥ v)) ↔
        W *ᵥ (D⁻¹ *ᵥ v) = 0) := by
  have h1 : amplitude D W v 1 = D⁻¹ *ᵥ (W *ᵥ (D⁻¹ *ᵥ v)) := by
    simp only [amplitude, mulVec_neg, neg_neg]
  have h2 : seriesEnergy D W v (2 * 1)
      = -(v ⬝ᵥ D⁻¹ *ᵥ v) + v ⬝ᵥ D⁻¹ *ᵥ (W *ᵥ (D⁻¹ *ᵥ v)) := by
    rw [seriesEnergy, mul_one, Finset.sum_range_succ, Finset.sum_range_one, h1,
      dotProduct_add, amplitude, dotProduct_neg]
  have h := lccd_le_odd_order v hD hDu hA 1
  rw [h2, h1] at h
  refine ⟨h.1, h.2.trans ⟨fun h0 => ?_, fun h0 => by rw [h0, mulVec_zero]⟩⟩
  -- for invertible `D`, the inverse `D⁻¹` annihilates no non-zero vector
  generalize W *ᵥ (D⁻¹ *ᵥ v) = x at h0 ⊢
  have h' := congrArg (fun y => D *ᵥ y) h0
  simpa only [mulVec_mulVec, mul_nonsing_inv _ hDu, one_mulVec, mulVec_zero] using h'

/-- The second-order energy is no bound: for a single double with `D = 1` and `v = 1` it lies
below the linearized CCD energy when `W = 1` and above it when `W = -1/2`. -/
theorem second_order_no_bound :
    seriesEnergy !![(1 : ℝ)] !![1] ![1] 1 < lccdEnergy (!![(1 : ℝ)] + !![1]) ![1] ∧
      lccdEnergy (!![(1 : ℝ)] + !![-1 / 2]) ![1]
        < seriesEnergy !![(1 : ℝ)] !![-1 / 2] ![1] 1 := by
  have i0 : (!![(1 : ℝ)])⁻¹ = !![1] := inv_eq_right_inv (by
    ext i j; fin_cases i; fin_cases j; norm_num [Matrix.mul_apply])
  have i1 : (!![(1 : ℝ)] + !![1])⁻¹ = !![1 / 2] := inv_eq_right_inv (by
    ext i j; fin_cases i; fin_cases j; norm_num [Matrix.mul_apply])
  have i2 : (!![(1 : ℝ)] + !![-1 / 2])⁻¹ = !![2] := inv_eq_right_inv (by
    ext i j; fin_cases i; fin_cases j; norm_num [Matrix.mul_apply])
  simp only [seriesEnergy, lccdEnergy, Finset.sum_range_one, amplitude, i0, i1, i2]
  constructor <;> norm_num [Matrix.mulVec, dotProduct]

end

end LinearizedCCDOddOrderBound
```

```lean
#print axioms LinearizedCCDOddOrderBound.lccd_le_third_order
-- 'LinearizedCCDOddOrderBound.lccd_le_third_order' depends on axioms: [propext, Classical.choice, Quot.sound]
#print axioms LinearizedCCDOddOrderBound.second_order_no_bound
-- 'LinearizedCCDOddOrderBound.second_order_no_bound' depends on axioms: [propext, Classical.choice, Quot.sound]
```

## Doubles, couplings and energies

The type `n` labels a finite orthonormal set of doubly excited determinants $\Phi_i$. The vector $v$ holds their couplings to the reference, $v_i=\langle\Phi_i|H|\Phi_0\rangle$, and the matrix $A=D+W$ stands for $\langle\Phi_i|H-E_{\rm ref}|\Phi_j\rangle$, where $E_{\rm ref}$ is the energy of the reference $\Phi_0$. All entries are real. Linearized CCD solves $At=-v$ for the amplitudes $t$, and its correlation energy is

$$E=v^Tt=-v^TA^{-1}v ,$$

which is `lccdEnergy (D + W) v`. In Lean, `*ᵥ` applies a matrix to a vector and `⬝ᵥ` is the scalar product. Energies are counted from $E_{\rm ref}$.

The splitting into $D$ and $W$ defines the perturbation series. With a canonical Hartree–Fock reference and the Møller–Plesset splitting, $D$ is the diagonal matrix of orbital-energy differences, and, if `n` runs over all doubles of the orbital basis, the third-order value below is the MP3 correlation energy. The theorems do not require $D$ to be diagonal.

Inserting $t=\sum_k\lambda^kt_k$ into $(D+\lambda W)t=-v$ and comparing powers of $\lambda$ gives

$$t_0=-D^{-1}v,\qquad t_{k+1}=-D^{-1}Wt_k .$$

This is `amplitude D W v k`. The first $N$ corrections give the energy

$$S_N=v^T\sum_{k=0}^{N-1}t_k ,$$

called `seriesEnergy D W v N`. It contains all contributions of this doubles-only model through order $N+1$. From fourth order on, full Møller–Plesset theory also has contributions from other excitation classes, which $S_N$ leaves out.

## Third order and all higher odd orders

The theorem `lccd_le_third_order` states that

$$-v^TA^{-1}v\;\le\;-v^TD^{-1}v+v^TD^{-1}WD^{-1}v ,$$

with equality exactly when $WD^{-1}v=0$. It has three hypotheses. `D.IsSymm` says that $D$ is symmetric, `IsUnit D.det` that it is invertible, and `(D + W).PosDef` that $A$ is symmetric and positive definite. The symmetry of $W$ follows from these. Neither $D$ nor $W$ needs a definite sign.

Positive definiteness of $A$ means that every normalised state built from the doubles alone has an energy expectation value above that of the reference. This is assumed, not derived from a Hamiltonian, and it can fail when a doubly excited determinant comes close to the reference in energy or falls below it, as in bond breaking.

The theorem `lccd_le_odd_order` extends the bound to $E\le S_{2m}$, the energy through order $2m+1$, for every $m=0,1,2,\dots$, with equality exactly when $t_m=0$. The series need not converge. The comparison is between two approximate energies in a finite doubles space, so it does not place either of them relative to the exact energy.

## The error as a quadratic form

**The residual.** Multiplying the recursion by $D$ gives $Dt_{k+1}=-Wt_k$, which is `amplitude_step`. The truncated amplitudes then satisfy

$$A\sum_{k=0}^{N-1}t_k+v=-Dt_N .$$

For $N=0$ this reads $v=-Dt_0$, which is the definition of $t_0$. Going from $N$ to $N+1$ adds $At_N=Dt_N+Wt_N=Dt_N-Dt_{N+1}$ to the left side and turns $-Dt_N$ into $-Dt_{N+1}$. The lemma `residual` is this induction, and `linear_combination` adds the two equations.

**The energy error.** Multiplying the residual equation from the left by $v^TA^{-1}$ gives $S_N+v^TA^{-1}v=-v^TA^{-1}Dt_N$. Since $E=-v^TA^{-1}v$ and $Dt_0=-v$,

$$S_N-E=(Dt_0)^TA^{-1}(Dt_N).$$

**Exchanging $D$ and $W$.** From $A^{-1}A=AA^{-1}=1$ we have

$$DA^{-1}(D+W)=D=(D+W)A^{-1}D .$$

Subtracting $DA^{-1}D$ from both outer expressions leaves $DA^{-1}W=WA^{-1}D$. The lemma `exchange` proves this as `key`, with `noncomm_ring` keeping track of the order of the factors. It then uses `symm_dot`, which moves a symmetric matrix across a scalar product, to obtain

$$(Dx)^TA^{-1}(Wy)=(Wx)^TA^{-1}(Dy)$$

for all vectors $x$ and $y$.

**Balancing the orders.** Together with the recursion, this moves one order from the right factor to the left:

$$(Dt_j)^TA^{-1}(Dt_{k+1})=-(Dt_j)^TA^{-1}(Wt_k)=-(Wt_j)^TA^{-1}(Dt_k)=(Dt_{j+1})^TA^{-1}(Dt_k).$$

Starting from the indices $0$ and $2m$, $m$ such moves give

$$S_{2m}-E=(Dt_m)^TA^{-1}(Dt_m).$$

This is `odd_order_error`. Its internal statement `shift` carries out the moves by induction on $j$, and `hr` is the residual equation after multiplication by $v^TA^{-1}$.

**The sign.** The inverse of a positive definite matrix is positive definite, so the right side is non-negative and vanishes only for $Dt_m=0$. Because $D$ is invertible, that means $t_m=0$. In `lccd_le_odd_order`, `hW` first recovers the symmetry of $W$, `pos` supplies the positivity of $A^{-1}$, and `by_cases` separates $t_m=0$ from $t_m\neq0$.

**Third order.** For $m=1$ we have $t_1=D^{-1}WD^{-1}v$, so $S_2=v^Tt_0+v^Tt_1$ is the third-order value, and $t_1=0$ is equivalent to $WD^{-1}v=0$. These are the steps `h1` and `h2` of `lccd_le_third_order`, followed by multiplication with $D$ for the equality condition. Since $Dt_1=WD^{-1}v$, the gap is

$$S_2-E=(WD^{-1}v)^TA^{-1}(WD^{-1}v).$$

## First order and a single double

The lowest case, $m=0$, has $S_0=0$. The bound then says that the linearized CCD correlation energy is never positive, and that it vanishes exactly when $t_0=0$, that is, when $v=0$.

For a single double with $D=d\neq0$, $W=w$ and $d+w>0$, the third-order gap is

$$-\frac{v^2}{d}+\frac{v^2w}{d^2}+\frac{v^2}{d+w}=\frac{v^2w^2}{d^2(d+w)} .$$

The numerator contains $w$ only as $w^2$ and the denominator is positive, so the sign of $w$ does not affect the direction of the bound.

The second-order energy $S_1=-v^2/d$ behaves differently. For $d=v=1$ it equals $-1$, while the linearized CCD energy is $-1/2$ for $w=1$ and $-2$ for $w=-1/2$. The theorem `second_order_no_bound` records these two cases: it computes the three one-by-one inverses and compares the numbers. The third-order values are $0$ and $-3/2$, both above the corresponding linearized CCD energies.

## A negative definite example with the inequality reversed

Take $d=1$, $w=-2$ and $v=1$. Then $A=-1$ is symmetric and invertible, and $D$ is even positive definite. The linearized CCD energy is $+1$, but the third-order value is $-1-2=-3$, so the inequality is reversed. Invertibility of $A$ is therefore not enough for the bound, even when $D$ is positive definite. The formula for the error still holds here, but its quadratic form has the value $-4$.
